import Mathlib

/-!
# Photon noise in the acid number of a chemically amplified resist

A resist voxel holds a Poisson number of photoacid generators (mean G) and absorbs an independent Poisson number of photons (mean N). Each photon converts each intact generator into one acid molecule, independently and with a fixed probability.

A Poisson count with mean mu has the generating function exp(mu·(s − 1)) in the variable s. The symbol hs denotes the mean converted fraction, the mean acid number divided by G; physically 0 < hs < 1. The variable t is 1/N, and log is the natural logarithm. In this model the relative variance of the acid number (variance over squared mean) is the chemical term 1/(G·hs) plus the photon term ((1 − hs)/hs)²·(exp(t·(log(1 − hs))²) − 1). The theorems take the generating function and the photon term as given and compute their derivatives.
-/

open Real

namespace PhotonNoiseInTheAcidNumber

/-- The derivative of the Poisson generating function exp(mu·(s − 1)) with respect to s at s = 1 equals the mean mu. -/
theorem poisson_generating_function_deriv_at_one (mu : ℝ) (hmu : 0 < mu) :
    deriv (fun s ↦ exp (mu * (s - 1))) 1 = mu := by
  have hder : HasDerivAt (fun s ↦ exp (mu * (s - 1))) _ 1 :=
    (((hasDerivAt_id' _).sub_const 1).const_mul mu).exp
  rw [hder.deriv]
  norm_num

/-- At fixed mean converted fraction hs, the derivative of the photon term with respect to t = 1/N at t = 0 equals ((1 − hs)·log(1 − hs)/hs)². -/
theorem photon_term_first_order_coefficient (hs : ℝ) (hhs : 0 < hs) :
    deriv (fun t ↦ ((1 - hs) / hs) ^ 2 * (exp (t * (log (1 - hs)) ^ 2) - 1)) 0 = ((1 - hs) * log (1 - hs) / hs) ^ 2 := by
  have hder : HasDerivAt (fun t ↦ ((1 - hs) / hs) ^ 2 * (exp (t * (log (1 - hs)) ^ 2) - 1)) _ 0 :=
    (((hasDerivAt_id' _).mul_const ((log (1 - hs)) ^ 2)).exp.sub_const 1).const_mul (((1 - hs) / hs) ^ 2)
  rw [hder.deriv]
  simp
  ring

end PhotonNoiseInTheAcidNumber
